import Mathlib

/-!
# Developer depletion as a series resistance in novolac dissolution

A uniform novolac film dissolves under a base developer at a rate (thickness per time) equal to the constant ks times the surface base concentration. Dissolving unit volume consumes an amount cas of base, so kaps = ks·cas is the surface reaction velocity. In a two-site model, a reservoir held at concentration cbs feeds a uniform cell of thickness ws touching the film. The supply flux is the constant transfer coefficient hs times their concentration difference.

At time ts the cell concentration is cst, which relaxes from cbs to cinf = hs·cbs/(hs + kaps) with time constant taus = ws/(hs + kaps). The steady dissolution rate is Rs = ks·cinf = ks·cbs/(1 + ks·cas/hs); the theorems take this formula as given. The consumed base flux is cas·Rs, and kaps/hs is the Damköhler number Da. All parameters are positive.
-/

open Real

namespace DeveloperDepletionAsASeriesResistance

/-- The concentration cst = cinf + (cbs − cinf)·exp(−ts/taus) satisfies the base balance of the cell at every positive time: ws times its time derivative equals the supply hs·(cbs − cst) minus the consumption kaps·cst. -/
theorem exponential_relaxation_satisfies_cell_balance (ks cas cbs hs ws ts kaps cinf taus cst : ℝ) (hks : 0 < ks) (hcas : 0 < cas)
    (hcbs : 0 < cbs) (hhs : 0 < hs) (hws : 0 < ws) (hts : 0 < ts) (ekaps : kaps = ks * cas)
    (ecinf : cinf = hs * cbs / (hs + kaps)) (etaus : taus = ws / (hs + kaps))
    (ecst : cst = cinf + (cbs - cinf) * exp ((-ts) / taus)) :
    ws * deriv (fun ts ↦ hs * cbs / (hs + ks * cas) + (cbs - hs * cbs / (hs + ks * cas)) * exp ((-ts) / (ws / (hs + ks * cas)))) ts = hs * (cbs - cst) - kaps * cst := by
  subst ecst etaus ecinf ekaps
  have hder : HasDerivAt (fun ts ↦ hs * cbs / (hs + ks * cas) + (cbs - hs * cbs / (hs + ks * cas)) * exp ((-ts) / (ws / (hs + ks * cas)))) _ ts :=
    (((hasDerivAt_id' _).fun_neg.div_const (ws / (hs + ks * cas))).exp.const_mul (cbs - hs * cbs / (hs + ks * cas))).const_add (hs * cbs / (hs + ks * cas))
  rw [hder.deriv]
  field_simp
  ring

/-- At time zero, the exponentially relaxing cell concentration equals the reservoir concentration cbs. -/
theorem cell_concentration_starts_at_reservoir_value (ks cas cbs hs ws : ℝ) (hks : 0 < ks) (hcas : 0 < cas) (hcbs : 0 < cbs) (hhs : 0 < hs)
    (hws : 0 < ws) :
    hs * cbs / (hs + ks * cas) + (cbs - hs * cbs / (hs + ks * cas)) * exp ((-0) / (ws / (hs + ks * cas))) = cbs := by
  norm_num

/-- In the steady state, the total resistance, cbs divided by the consumed flux cas·Rs, is the sum of the surface resistance 1/kaps and the transport resistance 1/hs. -/
theorem surface_and_transport_resistances_add (ks cas cbs hs Rs kaps : ℝ) (hks : 0 < ks) (hcas : 0 < cas) (hcbs : 0 < cbs)
    (hhs : 0 < hs) (eRs : Rs = ks * cbs / (1 + ks * cas / hs)) (ekaps : kaps = ks * cas) :
    cbs / (cas * Rs) = 1 / kaps + 1 / hs := by
  subst ekaps eRs
  field_simp

/-- The reciprocal of the steady dissolution rate is the sum of the reciprocals of the undepleted rate ks·cbs and the transport-limited rate hs·cbs/cas. -/
theorem reciprocal_rate_eq_sum_of_reciprocal_limiting_rates (ks cas cbs hs Rs : ℝ) (hks : 0 < ks) (hcas : 0 < cas) (hcbs : 0 < cbs) (hhs : 0 < hs)
    (eRs : Rs = ks * cbs / (1 + ks * cas / hs)) :
    1 / Rs = 1 / (ks * cbs) + cas / (hs * cbs) := by
  subst eRs
  field_simp

/-- The logarithmic derivative of the steady rate with respect to the rate constant, ∂ln Rs/∂ln ks, equals 1/(1 + Da), where Da = kaps/hs. -/
theorem log_sensitivity_of_rate_to_rate_constant (ks cas cbs hs Rs kaps : ℝ) (hks : 0 < ks) (hcas : 0 < cas) (hcbs : 0 < cbs)
    (hhs : 0 < hs) (eRs : Rs = ks * cbs / (1 + ks * cas / hs)) (ekaps : kaps = ks * cas) :
    ks * deriv (fun ks ↦ ks * cbs / (1 + ks * cas / hs)) ks / Rs = 1 / (1 + kaps / hs) := by
  subst ekaps eRs
  have hder : HasDerivAt (fun ks ↦ ks * cbs / (1 + ks * cas / hs)) _ ks :=
    ((hasDerivAt_id' _).mul_const cbs).fun_div ((((hasDerivAt_id' _).mul_const cas).div_const hs).const_add 1) (by positivity)
  rw [hder.deriv]
  field_simp
  ring

/-- The logarithmic derivative of the steady rate with respect to the transfer coefficient, ∂ln Rs/∂ln hs, equals Da/(1 + Da), where Da = kaps/hs. -/
theorem log_sensitivity_of_rate_to_transfer_coefficient (ks cas cbs hs Rs kaps : ℝ) (hks : 0 < ks) (hcas : 0 < cas) (hcbs : 0 < cbs)
    (hhs : 0 < hs) (eRs : Rs = ks * cbs / (1 + ks * cas / hs)) (ekaps : kaps = ks * cas) :
    hs * deriv (fun hs ↦ ks * cbs / (1 + ks * cas / hs)) hs / Rs = kaps / hs / (1 + kaps / hs) := by
  subst ekaps eRs
  have hder : HasDerivAt (fun hs ↦ ks * cbs / (1 + ks * cas / hs)) _ hs :=
    (hasDerivAt_const _ (ks * cbs)).fun_div (((hasDerivAt_const _ (ks * cas)).fun_div (hasDerivAt_id' _) (by positivity)).const_add 1) (by positivity)
  rw [hder.deriv]
  field_simp
  ring

end DeveloperDepletionAsASeriesResistance
